import Mathlib

/-!
# Second-order shift and polarisability of the levels of an infinite square well in a uniform field

A particle of mass Ms moves between impenetrable walls at x=0 and x=Ls under a uniform force fs=qF (field F, coupling q); Hb is ħ. Level n has k=nπ and unperturbed energy ℰk², where ℰ=Hb²/(2·Ms·Ls²). Put ξ=x/Ls, u=ξ−1/2 and λ=fs·Ls/ℰ. In perturbation theory, e2 is the coefficient of λ² in the energy divided by ℰ; cn is the second-order shift in units of Ms·fs²·Ls⁴/Hb², and an is the polarisability in units of Ms·q²·Ls⁴/Hb². Sn denotes the sum of j²/(j²−n²)⁵ over integers j≥1 with j+n odd, which arises in the sum over states. In its evaluation by residues, w is the offset from the pole at n. The theorems check algebra and calculus steps: the closed forms of e2, cn, an and Sn are hypotheses, and n, Ms, Ls, fs and Hb are positive reals.
-/

open Real

namespace SecondOrderShiftAndPolarisabilityOf

/-- The first-order wave function χ(ξ) = √2·[−u·sin(kξ)/(4k²) + (u² − 1/4)·cos(kξ)/(4k)] vanishes at the wall ξ = 0, stated in the form 1 + χ(0) = 1. -/
theorem first_order_wave_function_vanishes_at_left_wall (n : ℝ) (hn : 0 < n) :
    1 + √2 * ((-(0 - 1 / 2)) * sin (n * π * 0) / (4 * (n * π) ^ 2) + ((0 - 1 / 2) ^ 2 - 1 / 4) * cos (n * π * 0) / (4 * (n * π))) = 1 := by
  norm_num

/-- With the values I₁ = 1/12 − 1/(2k²) and I₂ = 3/(4k³) taken for the two integrals of the Dalgarno–Lewis method, I₁/(4k²) − I₂/(4k) equals e2 = (k² − 15)/(48k⁴). -/
theorem second_order_coefficient_from_integral_values (n k e2 : ℝ) (hn : 0 < n) (ek : k = n * π) (ee2 : e2 = (k ^ 2 - 15) / (48 * k ^ 4)) :
    (1 / 12 - 1 / (2 * k ^ 2)) / (4 * k ^ 2) - 3 / (4 * k ^ 3) / (4 * k) = e2 := by
  subst ee2 ek
  field_simp
  ring

/-- For e2 = (k² − 15)/(48k⁴), the second-order shift ℰ·λ²·e2 equals cn·Ms·fs²·Ls⁴/Hb², with cn = (1 − 15/(n²π²))/(24π²n²). -/
theorem second_order_shift_in_physical_units (n Ms Ls fs Hb cn k e2 : ℝ) (hn : 0 < n) (hMs : 0 < Ms) (hLs : 0 < Ls) (hfs : 0 < fs)
    (hHb : 0 < Hb) (ecn : cn = (1 - 15 / (n ^ 2 * π ^ 2)) / (24 * π ^ 2 * n ^ 2))
    (ek : k = n * π) (ee2 : e2 = (k ^ 2 - 15) / (48 * k ^ 4)) :
    Hb ^ 2 / (2 * Ms * Ls ^ 2) * (2 * Ms * fs * Ls ^ 3 / Hb ^ 2) ^ 2 * e2 = cn * Ms * fs ^ 2 * Ls ^ 4 / Hb ^ 2 := by
  subst ee2 ek ecn
  field_simp
  ring

/-- The rational factor (n + w)²/(2n + w)⁵ in the residue for Sn has the derivative (−1/(2n))/(32n³) with respect to w at w = 0. -/
theorem derivative_of_rational_residue_factor_at_zero (n : ℝ) (hn : 0 < n) (hne : (2 * n + 0) ^ 5 ≠ 0) :
    deriv (fun w ↦ (n + w) ^ 2 / (2 * n + w) ^ 5) 0 = (-1) / (2 * n) / (32 * n ^ 3) := by
  have hder : HasDerivAt (fun w ↦ (n + w) ^ 2 / (2 * n + w) ^ 5) _ 0 :=
    (((hasDerivAt_id' _).const_add n).fun_pow 2).fun_div (((hasDerivAt_id' _).const_add (2 * n)).fun_pow 5) (by positivity)
  rw [hder.deriv]
  field_simp
  ring

/-- The expression (5π²/(32n³) − π⁴/(96n))/(32n³), obtained for the residue, equals the closed form Sn = π²(15 − n²π²)/(3072n⁶). -/
theorem residue_expression_equals_closed_form_of_sum (n Sn : ℝ) (hn : 0 < n) (eSn : Sn = π ^ 2 * (15 - n ^ 2 * π ^ 2) / (3072 * n ^ 6)) :
    (5 * π ^ 2 / (32 * n ^ 3) - π ^ 4 / (96 * n)) / (32 * n ^ 3) = Sn := by
  subst eSn
  field_simp
  ring

/-- With Sn = π²(15 − n²π²)/(3072n⁶), the sum-over-states expression −64n²·Sn/π⁶ equals the Dalgarno–Lewis result e2 = (k² − 15)/(48k⁴). -/
theorem sum_over_states_closed_form_matches_second_order_coefficient (n Sn k e2 : ℝ) (hn : 0 < n) (eSn : Sn = π ^ 2 * (15 - n ^ 2 * π ^ 2) / (3072 * n ^ 6))
    (ek : k = n * π) (ee2 : e2 = (k ^ 2 - 15) / (48 * k ^ 4)) :
    (-64) * n ^ 2 / π ^ 6 * Sn = e2 := by
  subst ee2 ek eSn
  field_simp
  ring

/-- With an = (15 − n²π²)/(12n⁴π⁴), the first-order displacement of the mean position, an·Ms·fs·Ls⁴/Hb², equals −fs·Ls²/(24E₀) times 1 − 15/(n²π²), where E₀ = Hb²k²/(2·Ms·Ls²) is the unperturbed energy of level n. -/
theorem mean_displacement_in_terms_of_unperturbed_energy (n Ms Ls fs Hb an k : ℝ) (hn : 0 < n) (hMs : 0 < Ms) (hLs : 0 < Ls) (hfs : 0 < fs)
    (hHb : 0 < Hb) (ean : an = (15 - n ^ 2 * π ^ 2) / (12 * n ^ 4 * π ^ 4)) (ek : k = n * π) :
    an * Ms * fs * Ls ^ 4 / Hb ^ 2 = (-fs) * Ls ^ 2 / (24 * Hb ^ 2 * k ^ 2 / (2 * Ms * Ls ^ 2)) * (1 - 15 / (n ^ 2 * π ^ 2)) := by
  subst ek ean
  field_simp
  ring

end SecondOrderShiftAndPolarisabilityOf
